import Mathlib

/-!
# Depth profile and transfer function of a cosine heat-flux component in a rectangular die

A rectangular die of thickness dd and constant thermal conductivity kk conducts heat in a steady state. Heat enters through the top face z = 0, the sides are adiabatic, and the base z = dd is cooled with a uniform heat transfer coefficient hh. A cosine component of the top flux has lateral wavenumber s. Its temperature rise above the coolant, per unit flux amplitude, is taken to have the depth profile

b(z) = [kk·s·cosh(s(dd − z)) + hh·sinh(s(dd − z))] / [kk·s·(kk·s·sinh(s·dd) + hh·cosh(s·dd))],

which the theorems write out in full. Derivatives are taken with respect to the depth z. Gs is the die transfer function, the top temperature amplitude per unit flux amplitude, and t stands for tanh(s·dd). The product kk·s·Gs is the ratio of Gs to the half-space value 1/(kk·s). The quantities s, kk, hh, dd and t are positive.
-/

open Real

namespace DepthProfileAndTransferFunctionOf

/-- The profile b carries unit heat flux amplitude into the die at the top face: −kk·b′(0) = 1. -/
theorem profile_carries_unit_flux_at_top (s kk hh dd : ℝ) (hs : 0 < s) (hkk : 0 < kk) (hhh : 0 < hh) (hdd : 0 < dd) :
    (-kk) * deriv (fun z ↦ (kk * s * cosh (s * (dd - z)) + hh * sinh (s * (dd - z))) / (kk * s * (kk * s * sinh (s * dd) + hh * cosh (s * dd)))) 0 = 1 := by
  have hder : HasDerivAt (fun z ↦ (kk * s * cosh (s * (dd - z)) + hh * sinh (s * (dd - z))) / (kk * s * (kk * s * sinh (s * dd) + hh * cosh (s * dd)))) _ 0 :=
    (((((hasDerivAt_id' _).const_sub dd).const_mul s).cosh.const_mul (kk * s)).fun_add ((((hasDerivAt_id' _).const_sub dd).const_mul s).sinh.const_mul hh)).div_const (kk * s * (kk * s * sinh (s * dd) + hh * cosh (s * dd)))
  rw [hder.deriv]
  field_simp
  ring

/-- At the base, the conducted flux of the profile b equals the flux given to the coolant: −kk·b′(dd) = hh·b(dd). -/
theorem profile_satisfies_base_cooling_condition (s kk hh dd : ℝ) (hs : 0 < s) (hkk : 0 < kk) (hhh : 0 < hh) (hdd : 0 < dd) :
    (-kk) * deriv (fun z ↦ (kk * s * cosh (s * (dd - z)) + hh * sinh (s * (dd - z))) / (kk * s * (kk * s * sinh (s * dd) + hh * cosh (s * dd)))) dd = hh * ((kk * s * cosh (s * (dd - dd)) + hh * sinh (s * (dd - dd))) / (kk * s * (kk * s * sinh (s * dd) + hh * cosh (s * dd)))) := by
  have hder : HasDerivAt (fun z ↦ (kk * s * cosh (s * (dd - z)) + hh * sinh (s * (dd - z))) / (kk * s * (kk * s * sinh (s * dd) + hh * cosh (s * dd)))) _ dd :=
    (((((hasDerivAt_id' _).const_sub dd).const_mul s).cosh.const_mul (kk * s)).fun_add ((((hasDerivAt_id' _).const_sub dd).const_mul s).sinh.const_mul hh)).div_const (kk * s * (kk * s * sinh (s * dd) + hh * cosh (s * dd)))
  rw [hder.deriv]
  simp
  ring

/-- The value of the profile at the top face, b(0), equals the transfer function Gs = (kk·s + hh·tanh(s·dd)) / [kk·s·(kk·s·tanh(s·dd) + hh)]. -/
theorem profile_at_top_eq_transfer_function (s kk hh dd Gs : ℝ) (hs : 0 < s) (hkk : 0 < kk) (hhh : 0 < hh) (hdd : 0 < dd)
    (eGs : Gs = (kk * s + hh * tanh (s * dd)) / (kk * s * (kk * s * tanh (s * dd) + hh))) :
    (kk * s * cosh (s * (dd - 0)) + hh * sinh (s * (dd - 0))) / (kk * s * (kk * s * sinh (s * dd) + hh * cosh (s * dd))) = Gs := by
  subst eGs
  simp only [Real.sinh_eq, Real.cosh_eq, Real.tanh_eq_sinh_div_cosh]
  field_simp
  ring

/-- In the ratio (kk·s + hh·t)/(kk·s·t + hh) of the transfer function to its half-space value, the numerator minus the denominator equals (kk·s − hh)(1 − t). -/
theorem half_space_ratio_numerator_sub_denominator (s kk hh t : ℝ) (hs : 0 < s) (hkk : 0 < kk) (hhh : 0 < hh) (ht : 0 < t) :
    kk * s + hh * t - (kk * s * t + hh) = (kk * s - hh) * (1 - t) := by
  ring

end DepthProfileAndTransferFunctionOf
